import Mathlib

/-!
# Matrix sheath over a corrugated wall: boundary conditions and a conformal map

A conducting wall y = hh·cos(kk·x), with small amplitude hh and wavenumber kk, is held at negative potential below a plasma. Its electron-free sheath contains unmoved, singly charged ions of uniform density n, so ∇²φ = −gg with gg = en/ε₀. Potential φ and field vanish at the sheath edge. Over a flat wall the sheath has thickness ss and potential φ₀(y) = −gg·(ss − y)²/2. The first-order correction is φ₁(x,y) = −gg·ss·hh·sinh(kk·(ss − y))·cos(kk·x)/sinh(kk·ss).

For a finite, trochoidal edge ripple, coordinates xi, eta are defined by kk·x = xi + aa·exp(−eta)·sin(xi) and kk·(y − ss) = −eta + aa·exp(−eta)·cos(xi). The edge is eta = 0, eta grows toward the wall, and aa is kk times the edge amplitude (half the peak-to-valley height). In these coordinates φ = −gg·U/kk², with U = eta²/2 + aa·(sinh(eta) − eta·exp(−eta))·cos(xi) + aa²·(exp(−2·eta) + 2·eta − 1)/4.
-/

open Real

namespace MatrixSheathOverACorrugatedWall

/-- The derivative of the flat-wall potential φ₀ with respect to y equals gg·ss at the wall, y = 0. -/
theorem flat_sheath_potential_slope_at_wall (ss gg : ℝ) (hss : 0 < ss) (hgg : 0 < gg) :
    deriv (fun y ↦ (-gg) * (ss - y) ^ 2 / 2) 0 = gg * ss := by
  have hder : HasDerivAt (fun y ↦ (-gg) * (ss - y) ^ 2 / 2) _ 0 :=
    ((((hasDerivAt_id' _).const_sub ss).fun_pow 2).const_mul (-gg)).div_const 2
  rw [hder.deriv]
  ring

/-- For x > 0, the correction φ₁ satisfies the first-order condition on the wall potential, φ₁(x,0) = −hh·cos(kk·x)·φ₀′(0). -/
theorem correction_satisfies_first_order_wall_condition (x kk ss hh gg : ℝ) (hx : 0 < x) (hkk : 0 < kk) (hss : 0 < ss) (hhh : 0 < hh)
    (hgg : 0 < gg) :
    (-gg) * ss * hh * sinh (kk * (ss - 0)) / sinh (kk * ss) * cos (kk * x) = (-hh) * cos (kk * x) * deriv (fun y ↦ (-gg) * (ss - y) ^ 2 / 2) 0 := by
  have hder : HasDerivAt (fun y ↦ (-gg) * (ss - y) ^ 2 / 2) _ 0 :=
    ((((hasDerivAt_id' _).const_sub ss).fun_pow 2).const_mul (-gg)).div_const 2
  rw [hder.deriv]
  field_simp
  ring

/-- For x > 0, the correction φ₁ vanishes at the unperturbed sheath edge y = ss. The equation is written with gg added to both sides. -/
theorem correction_vanishes_at_flat_sheath_edge (x kk ss hh gg : ℝ) (hx : 0 < x) (hkk : 0 < kk) (hss : 0 < ss) (hhh : 0 < hh)
    (hgg : 0 < gg) :
    (-gg) * ss * hh * sinh (kk * (ss - ss)) / sinh (kk * ss) * cos (kk * x) + gg = gg := by
  norm_num

/-- For positive xi, eta and aa, the derivative of kk·x with respect to xi equals minus the derivative of kk·(y − ss) with respect to eta. This is the first Cauchy–Riemann equation of the coordinate map in the variable xi − i·eta. -/
theorem map_first_cauchy_riemann_equation (xi eta aa : ℝ) (hxi : 0 < xi) (heta : 0 < eta) (haa : 0 < aa) :
    deriv (fun xi ↦ xi + aa * exp (-eta) * sin xi) xi = -deriv (fun eta ↦ (-eta) + aa * exp (-eta) * cos xi) eta := by
  have hder1 : HasDerivAt (fun xi ↦ xi + aa * exp (-eta) * sin xi) _ xi :=
    (hasDerivAt_id' _).fun_add ((hasDerivAt_id' _).sin.const_mul (aa * exp (-eta)))
  have hder2 : HasDerivAt (fun eta ↦ (-eta) + aa * exp (-eta) * cos xi) _ eta :=
    (hasDerivAt_id' _).fun_neg.fun_add (((hasDerivAt_id' _).fun_neg.exp.const_mul aa).mul_const (cos xi))
  rw [hder1.deriv, hder2.deriv]
  ring

/-- For positive xi, eta and aa, the derivative of kk·(y − ss) with respect to xi equals the derivative of kk·x with respect to eta. This is the second Cauchy–Riemann equation of the coordinate map in the variable xi − i·eta. -/
theorem map_second_cauchy_riemann_equation (xi eta aa : ℝ) (hxi : 0 < xi) (heta : 0 < eta) (haa : 0 < aa) :
    deriv (fun xi ↦ (-eta) + aa * exp (-eta) * cos xi) xi = deriv (fun eta ↦ xi + aa * exp (-eta) * sin xi) eta := by
  have hder1 : HasDerivAt (fun xi ↦ (-eta) + aa * exp (-eta) * cos xi) _ xi :=
    ((hasDerivAt_id' _).cos.const_mul (aa * exp (-eta))).const_add (-eta)
  have hder2 : HasDerivAt (fun eta ↦ xi + aa * exp (-eta) * sin xi) _ eta :=
    (((hasDerivAt_id' _).fun_neg.exp.const_mul aa).mul_const (sin xi)).const_add xi
  rw [hder1.deriv, hder2.deriv]
  ring

/-- For positive xi and aa, the dimensionless potential U vanishes on the sheath edge eta = 0. The equation is written with 1 added to both sides. -/
theorem finite_amplitude_potential_vanishes_at_edge (xi aa : ℝ) (hxi : 0 < xi) (haa : 0 < aa) :
    0 ^ 2 / 2 + aa * (sinh 0 - 0 * exp (-0)) * cos xi + aa ^ 2 * (exp ((-2) * 0) + 2 * 0 - 1) / 4 + 1 = 1 := by
  norm_num

end MatrixSheathOverACorrugatedWall
